import Mathlib

/-!
# Free fluorine in a chamber during an NF₃ clean

A solid deposit is removed from a well-mixed chamber by fluorine from NF₃. The NF₃ flows in at the constant molar rate q and is fully split before it enters, so free fluorine atoms arrive at the rate 3q. The pump removes free fluorine at a times the amount present, and the deposit consumes it at b times that amount, with constant rate coefficients a and b. The time since the NF₃ flow was opened is t, and the deposit is still present throughout. The amount of free fluorine in the chamber at time t, in moles of atoms, is xs = 3q(1 − e^(−(a+b)t))/(a+b).
-/

open Real

namespace FreeFluorineInAChamberDuring

/-- The formula for the amount of free fluorine in the chamber gives zero at time zero. -/
theorem free_fluorine_zero_at_start (q a b : ℝ) (hq : 0 < q) (ha : 0 < a) (hb : 0 < b) :
    3 * q * (1 - exp ((-0) * (a + b))) / (a + b) = 0 := by
  norm_num

/-- At any time t > 0, the time derivative of the formula for the amount of free fluorine equals the inflow 3q minus the combined loss (a + b)·xs to the pump and the deposit. -/
theorem free_fluorine_satisfies_rate_equation (q a b t xs : ℝ) (hq : 0 < q) (ha : 0 < a) (hb : 0 < b) (ht : 0 < t)
    (exs : xs = 3 * q * (1 - exp ((-t) * (a + b))) / (a + b)) :
    deriv (fun t ↦ 3 * q * (1 - exp ((-t) * (a + b))) / (a + b)) t = 3 * q - (a + b) * xs := by
  subst exs
  have hder : HasDerivAt (fun t ↦ 3 * q * (1 - exp ((-t) * (a + b))) / (a + b)) _ t :=
    ((((hasDerivAt_id' _).fun_neg.mul_const (a + b)).exp.const_sub 1).const_mul (3 * q)).div_const (a + b)
  rw [hder.deriv]
  field_simp
  ring

end FreeFluorineInAChamberDuring
